import Mathlib

/-!
# Algebraic steps towards the static transverse current kernel of the free electron gas

Non-interacting electrons of mass m and density n = k_F³/(3π²) fill a Fermi sphere at zero temperature and respond linearly to a static magnetic field of wave number q. With x = q/(2k_F), the transverse current kernel (n/m)F(x) is the diamagnetic term n/m plus the paramagnetic response −(n/m)·3I/(16x). Here I is the principal value of ∫(1−u²)²/(u+x) du over [−1,1], where u = k₃/k_F and k₃ is the electron's wave-vector component along the field's wave vector. The value I = 10x/3 − 2x³ + (1−x²)²·Lx is taken as given.

Lx is ln|(1+x)/(1−x)| (Lean's log takes the absolute value) and Fx is F(x); Ly and Fy are the same functions at reduced wave number y. The symbol k means k₃ in the energy difference and k_F in the prefactor. The index j labels the power x^(2j) in a series.
-/

open Real

namespace AlgebraicStepsTowardsTheStaticTransverse

/-- In units of ħ²/m, raising an electron's wave-vector component from k to k + q changes its kinetic energy by q(k + q/2). -/
theorem excitation_energy_difference (k q : ℝ) (hk : 0 < k) (hq : 0 < q) :
    ((k + q) ^ 2 - k ^ 2) / 2 = q * (k + q / 2) := by
  ring

/-- With k the Fermi wave number and q = 2kx, the product of 4/q, 1/(2π)³ and the disc factor πk⁴/4 equals 3n/(16x), where n = k³/(3π²). This is the prefactor of I in the paramagnetic response, apart from the factor −1/m. -/
theorem transverse_prefactor_in_terms_of_density (x k : ℝ) (hx : 0 < x) (hk : 0 < k) :
    4 / (2 * k * x) / (2 * π) ^ 3 * π * k ^ 4 / 4 = 3 * (k ^ 3 / (3 * π ^ 2)) / (16 * x) := by
  field_simp
  ring

/-- The numerator (1 − u²)² of the integrand of I equals its value (1 − x²)² at the pole u = −x plus (u + x)(u − x)(u² + x² − 2). -/
theorem transverse_numerator_split_at_pole (x u : ℝ) (hx : 0 < x) :
    (1 - u ^ 2) ^ 2 = (1 - x ^ 2) ^ 2 + (u + x) * (u - x) * (u ^ 2 + x ^ 2 - 2) := by
  ring

/-- For x > 0 and x ≠ 1, with the given value of I, the transverse paramagnetic response in units of −n/m is 3I/(16x) = 5/8 − 3x²/8 + 3(1 − x²)²·Lx/(16x). -/
theorem paramagnetic_response_expanded (x Lx : ℝ) (hx : 0 < x) (hne : 1 - x ≠ 0) (eLx : Lx = log ((1 + x) / (1 - x))) :
    3 * (10 * x / 3 - 2 * x ^ 3 + (1 - x ^ 2) ^ 2 * Lx) / (16 * x) = 5 / 8 - 3 * x ^ 2 / 8 + 3 * (1 - x ^ 2) ^ 2 * Lx / (16 * x) := by
  subst eLx
  field_simp
  ring

/-- For x > 0 and x ≠ 1, with the given value of I and in units of n/m, the diamagnetic term 1 and the paramagnetic term −3I/(16x) add up to F(x) = (3/8)[1 + x² − (1 − x²)²·Lx/(2x)]. -/
theorem diamagnetic_plus_paramagnetic_eq_kernel (x Lx Fx : ℝ) (hx : 0 < x) (hne : 1 - x ≠ 0) (eLx : Lx = log ((1 + x) / (1 - x)))
    (eFx : Fx = 3 / 8 * (1 + x ^ 2 - (1 - x ^ 2) ^ 2 * Lx / (2 * x))) :
    1 - 3 * (10 * x / 3 - 2 * x ^ 3 + (1 - x ^ 2) ^ 2 * Lx) / (16 * x) = Fx := by
  subst eFx eLx
  field_simp
  ring

/-- The sum 1/(2j + 1) − 2/(2j − 1) + 1/(2j − 3), which for integer j ≥ 2 is the coefficient of x^(2j) in (1 − x²)²·Lx/(2x), equals 8/((2j + 1)(2j − 1)(2j − 3)). -/
theorem long_wavelength_series_coefficient_combined (j : ℝ) (hj : 0 < j) (hne : 2 * j - 1 ≠ 0) (hne1 : 2 * j - 3 ≠ 0)
    (hne2 : (2 * j + 1) * (2 * j - 1) * (2 * j - 3) ≠ 0) :
    1 / (2 * j + 1) - 2 / (2 * j - 1) + 1 / (2 * j - 3) = 8 / ((2 * j + 1) * (2 * j - 1) * (2 * j - 3)) := by
  field_simp
  ring

/-- For a reduced wave number y > 0 with y ≠ 1, the closed form of the reduced transverse kernel satisfies F(y) = y²·F(1/y). -/
theorem kernel_long_short_wavelength_duality (y Ly Fy : ℝ) (hy : 0 < y) (hne : y - 1 ≠ 0) (hne1 : 1 - 1 / y ≠ 0)
    (eLy : Ly = log ((y + 1) / (y - 1)))
    (eFy : Fy = 3 / 8 * (1 + y ^ 2 - (1 - y ^ 2) ^ 2 * Ly / (2 * y))) :
    Fy = y ^ 2 * (3 / 8 * (1 + (1 / y) ^ 2 - (1 - (1 / y) ^ 2) ^ 2 * log ((1 + 1 / y) / (1 - 1 / y)) / (2 * (1 / y)))) := by
  subst eFy eLy
  field_simp
  ring

end AlgebraicStepsTowardsTheStaticTransverse
